import Mathlib

/-!
# Hydrogen fluoride in water: acid equilibrium and charge in a six-state cell model

Aqueous HF is divided into independent equal cells, each holding plain water, H⁺, OH⁻, HF, F⁻ or HF₂⁻. A state made by adding n HF molecules and z protons to water has weight exp[−(ε − nμ − zη)/kT], with ε its free energy relative to plain water.

In units of kT, e1, e3 and e4 are ε for H⁺, HF and F⁻; mm and et are the chemical potentials μ of HF and η of the proton.

Concentrations (in mol/L, per volume of plain-water cells) are weights divided by nu, the cell volume times Avogadro's constant times 1 mol/L. hh and aa are the concentrations of H⁺ and molecular HF. The equilibrium constants are kas = [H⁺][F⁻]/[HF], k2s = [HF₂⁻]/([HF][F⁻]) and kws = [H⁺][OH⁻]. xis is the sum ξ of the six weights; the mean charge per cell, in elementary charges, is hh·∂(ln ξ)/∂hh at fixed aa.
-/

open Real

namespace HydrogenFluorideInWaterAcidEquilibrium

/-- The product of the weights of H⁺ and F⁻, divided by the weight of HF, equals exp(−(e1 + e4 − e3)). The chemical potentials of HF and of the proton cancel. -/
theorem dissociation_weight_ratio_independent_of_chemical_potentials (e1 e3 e4 mm et : ℝ) :
    exp (-(e1 - et)) * exp (-(e4 - mm + et)) / exp (-(e3 - mm)) = exp (-(e1 + e4 - e3)) := by
  simp only [Real.exp_add, Real.exp_sub, Real.exp_neg]
  field_simp

/-- For positive concentrations, equilibrium constants and nu, the mean charge per cell hh·∂(ln ξ)/∂hh times ξ/nu, which is the net charge per volume of plain-water cells, equals hh − (kws + kas·aa·(1 + k2s·aa))/hh. This is the concentration of H⁺ minus those of OH⁻, F⁻ and HF₂⁻. -/
theorem net_charge_concentration_from_sum_of_weights (hh aa kas k2s kws nu xis : ℝ) (hhh : 0 < hh) (haa : 0 < aa) (hkas : 0 < kas)
    (hk2s : 0 < k2s) (hkws : 0 < kws) (hnu : 0 < nu)
    (exis : xis = 1 + nu * (hh + kws / hh + aa + kas * aa / hh + k2s * kas * aa ^ 2 / hh)) :
    hh * deriv (fun hh ↦ log (1 + nu * (hh + kws / hh + aa + kas * aa / hh + k2s * kas * aa ^ 2 / hh))) hh * xis / nu = hh - (kws + kas * aa * (1 + k2s * aa)) / hh := by
  subst exis
  have hder : HasDerivAt (fun hh ↦ log (1 + nu * (hh + kws / hh + aa + kas * aa / hh + k2s * kas * aa ^ 2 / hh))) _ hh :=
    (((((((hasDerivAt_id' _).fun_add ((hasDerivAt_const _ kws).fun_div (hasDerivAt_id' _) (by positivity))).add_const aa).fun_add ((hasDerivAt_const _ (kas * aa)).fun_div (hasDerivAt_id' _) (by positivity))).fun_add ((hasDerivAt_const _ (k2s * kas * aa ^ 2)).fun_div (hasDerivAt_id' _) (by positivity))).const_mul nu).const_add 1).log (by positivity)
  rw [hder.deriv]
  field_simp
  ring

end HydrogenFluorideInWaterAcidEquilibrium
